import Mathlib

/-!
# Field amplitudes and envelope in a nanobeam cavity with Bragg mirrors

Two identical Bragg gratings, each of length l, face each other in a nanobeam. At distance x from the centre, the outward and inward travelling waves have the slowly varying real amplitudes a and b. For a decaying mode at the Bragg frequency, coupled-mode theory is assumed: a′ = g·a − k·b and b′ = −k·a − g·b, where the prime is the derivative with respect to x and k is the mirror strength. The decay enters through g = π·n_g/(λ·Q_in), with group index n_g, vacuum wavelength λ and quality factor Q_in for loss along the beam. In a uniform grating with negligible g, a and b are proportional to cosh(k(l − x)) and sinh(k(l − x)). In a graded grating, the mirror strength is instead 2·w·x, so w is half its slope, and the envelope is exp(−w·x²).
-/

open Real

namespace FieldAmplitudesAndEnvelopeInA

/-- With the coupled-mode equations inserted for a′ and b′, the rate of change of a² − b² along the beam, 2·a·a′ − 2·b·b′, equals 2·g·(a² + b²). -/
theorem coupled_mode_rate_of_difference_of_squares (a b g k : ℝ) (ha : 0 < a) (hb : 0 < b) (hg : 0 < g) (hk : 0 < k) :
    2 * a * (g * a - k * b) - 2 * b * ((-k) * a - g * b) = 2 * g * (a ^ 2 + b ^ 2) := by
  ring

/-- The derivative of the outward amplitude cosh(k(l − x)) with respect to x is −k times the inward amplitude sinh(k(l − x)). -/
theorem deriv_outward_amplitude_uniform_grating (k l x : ℝ) (hk : 0 < k) (hl : 0 < l) (hx : 0 < x) :
    deriv (fun x ↦ cosh (k * (l - x))) x = (-k) * sinh (k * (l - x)) := by
  have hder : HasDerivAt (fun x ↦ cosh (k * (l - x))) _ x :=
    (((hasDerivAt_id' _).const_sub l).const_mul k).cosh
  rw [hder.deriv]
  ring

/-- The derivative of the Gaussian envelope exp(−w·x²) with respect to x is the envelope itself times −2·w·x, the negative of the local mirror strength. -/
theorem deriv_gaussian_envelope_graded_grating (x w : ℝ) (hx : 0 < x) (hw : 0 < w) :
    deriv (fun x ↦ exp ((-w) * x ^ 2)) x = (-2) * w * x * exp ((-w) * x ^ 2) := by
  have hder : HasDerivAt (fun x ↦ exp ((-w) * x ^ 2)) _ x :=
    (((hasDerivAt_id' _).fun_pow 2).const_mul (-w)).exp
  rw [hder.deriv]
  ring

end FieldAmplitudesAndEnvelopeInA
